import Mathlib

/-!
# Ripples on the edge of a growing circular island

A circular island one atomic layer high, of radius R, grows at speed V = dR/dt by capturing dilute adatoms that diffuse quasi-statically on the surrounding terrace. Attachment is fast, the edge energy b per unit length is isotropic, and transport along the edge is left out. The edge carries a small ripple with m periods around the circumference, treated to first order in its amplitude.

Each attached atom adds the area a. D is the adatom diffusion coefficient, ne the adatom number per unit area in equilibrium with a straight edge, and el = ab/(k_B T) a length much smaller than R. The edge-energy coefficient is G = a·D·ne·el. For a fixed supply, J is the number of atoms reaching the island per unit time, so that V = aJ/(2πR), and Rj is the radius 48πG/(aJ).
-/

open Real

namespace RipplesOnTheEdgeOfA

/-- For a circle of radius R, the derivative of the circumference with respect to R, divided by that of the area, equals the curvature 1/R. -/
theorem deriv_circumference_div_deriv_area_eq_inv_radius (R : ℝ) (hR : 0 < R) (hne : deriv (fun R ↦ π * R ^ 2) R ≠ 0) :
    deriv (fun R ↦ 2 * π * R) R / deriv (fun R ↦ π * R ^ 2) R = 1 / R := by
  have hder1 : HasDerivAt (fun R ↦ 2 * π * R) _ R :=
    (hasDerivAt_id' _).const_mul (2 * π)
  have hder2 : HasDerivAt (fun R ↦ π * R ^ 2) _ R :=
    ((hasDerivAt_id' _).fun_pow 2).const_mul π
  rw [hder1.deriv, hder2.deriv]
  field_simp
  ring

/-- Subtracting V/R, the relative growth rate of the radius, from the ripple's amplitude rate (m − 1)(V/R − G m(m + 1)/R³) gives (m − 2)V/R − G m(m² − 1)/R³. This is the growth rate of the ripple amplitude relative to the radius. -/
theorem ripple_amplitude_rate_sub_radius_rate (R V a D ne el m G : ℝ) (hR : 0 < R) (hV : 0 < V) (ha : 0 < a) (hD : 0 < D)
    (hne : 0 < ne) (hel : 0 < el) (hm : 0 < m) (eG : G = a * D * ne * el) :
    (m - 1) * (V / R - G * m * (m + 1) / R ^ 3) - V / R = (m - 2) * V / R - G * m * (m ^ 2 - 1) / R ^ 3 := by
  subst eG
  ring

/-- With a fixed number J of atoms arriving per unit time, the growth rate of the threefold ripple relative to the radius, aJ/(2πR²) − 24G/R³, is zero at R = 48πG/(aJ). -/
theorem threefold_relative_rate_eq_zero_at_fixed_supply (a D ne el J G Rj : ℝ) (ha : 0 < a) (hD : 0 < D) (hne : 0 < ne) (hel : 0 < el)
    (hJ : 0 < J) (eG : G = a * D * ne * el) (eRj : Rj = 48 * π * G / (a * J)) :
    a * J / (2 * π * Rj ^ 2) - 24 * G / Rj ^ 3 = 0 := by
  subst eRj eG
  field_simp
  ring

end RipplesOnTheEdgeOfA
